import Mathlib

/-!
# Algebraic steps for the three-photon loop of a nonrelativistic electron gas

A uniform gas of nonrelativistic electrons, with no other interaction, lies in a static potential φ₀ cos kx (ħ = 1). Its quadratic density response is the three-photon loop. When two legs each bring in the wave number k along x, the loop contains three electron propagators 1/(w − aᵢ). Here a1, a2, a3 are the kinetic energies of the three lines. The variable w stands for the Fermi energy plus i times the Matsubara frequency, but is taken real and positive in the theorems.

The symbol ms is the electron mass, kk is k, and px is the x component of the loop momentum. The kinetic energy differences Dₛ = (px² − (px + s·kk)²)/(2·ms) for s = 1, 2, −1, −2 are named D1, D2, Dm1, Dm2. The quantities a1, a2, a3, ms, kk and px are assumed positive.
-/

open Real

namespace AlgebraicStepsForTheThreePhoton

/-- For three distinct energies and a real w different from each of them, the product of the three propagators 1/(w − aᵢ) equals the sum over i of 1/(w − aᵢ) times the coefficient 1/∏(aᵢ − aⱼ), where the product runs over j ≠ i. -/
theorem three_propagator_partial_fractions (w a1 a2 a3 : ℝ) (hw : 0 < w) (ha1 : 0 < a1) (ha2 : 0 < a2) (ha3 : 0 < a3)
    (hne : (w - a1) * (w - a2) * (w - a3) ≠ 0) (hne1 : (w - a1) * (a1 - a2) * (a1 - a3) ≠ 0)
    (hne2 : (w - a2) * (a2 - a1) * (a2 - a3) ≠ 0)
    (hne3 : (w - a3) * (a3 - a1) * (a3 - a2) ≠ 0) :
    1 / ((w - a1) * (w - a2) * (w - a3)) = 1 / ((w - a1) * (a1 - a2) * (a1 - a3)) + 1 / ((w - a2) * (a2 - a1) * (a2 - a3)) + 1 / ((w - a3) * (a3 - a1) * (a3 - a2)) := by
  grind

/-- For three distinct energies, the first two coefficients 1/∏(aᵢ − aⱼ), with j ≠ i, add up to minus the third, so the three sum to zero. -/
theorem partial_fraction_coefficients_sum_to_zero (a1 a2 a3 : ℝ) (ha1 : 0 < a1) (ha2 : 0 < a2) (ha3 : 0 < a3)
    (hne : (a1 - a2) * (a1 - a3) ≠ 0) (hne1 : (a2 - a1) * (a2 - a3) ≠ 0)
    (hne2 : (a3 - a1) * (a3 - a2) ≠ 0) :
    1 / ((a1 - a2) * (a1 - a3)) + 1 / ((a2 - a1) * (a2 - a3)) = (-1) / ((a3 - a1) * (a3 - a2)) := by
  grind

/-- The kinetic energy differences for the momentum shifts 2k and k satisfy D₂ − 2D₁ = −k²/m, with m the electron mass, independently of px. -/
theorem forward_energy_difference_combination (px ms kk D1 D2 : ℝ) (hpx : 0 < px) (hms : 0 < ms) (hkk : 0 < kk)
    (eD1 : D1 = (px ^ 2 - (px + kk) ^ 2) / (2 * ms))
    (eD2 : D2 = (px ^ 2 - (px + 2 * kk) ^ 2) / (2 * ms)) :
    D2 - 2 * D1 = (-kk ^ 2) / ms := by
  subst eD2 eD1
  ring

/-- The kinetic energy differences for the momentum shifts k and −k satisfy D₁ + D₋₁ = −k²/m, independently of px. -/
theorem opposite_shift_energy_difference_sum (px ms kk D1 Dm1 : ℝ) (hpx : 0 < px) (hms : 0 < ms) (hkk : 0 < kk)
    (eD1 : D1 = (px ^ 2 - (px + kk) ^ 2) / (2 * ms))
    (eDm1 : Dm1 = (px ^ 2 - (px - kk) ^ 2) / (2 * ms)) :
    D1 + Dm1 = (-kk ^ 2) / ms := by
  subst eDm1 eD1
  ring

/-- The kinetic energy differences for the momentum shifts −2k and −k satisfy D₋₂ − 2D₋₁ = −k²/m, independently of px. -/
theorem backward_energy_difference_combination (px ms kk Dm1 Dm2 : ℝ) (hpx : 0 < px) (hms : 0 < ms) (hkk : 0 < kk)
    (eDm1 : Dm1 = (px ^ 2 - (px - kk) ^ 2) / (2 * ms))
    (eDm2 : Dm2 = (px ^ 2 - (px - 2 * kk) ^ 2) / (2 * ms)) :
    Dm2 - 2 * Dm1 = (-kk ^ 2) / ms := by
  subst eDm2 eDm1
  ring

end AlgebraicStepsForTheThreePhoton
